import Mathlib

/-!
# Barriers of the effective potential of a macrospin under collinear spin torque

A perpendicular macrospin of volume V at temperature T has energy −KVu², where K > 0 is the anisotropy constant and u is the cosine of the angle between the moment and the film normal. It obeys the Gilbert equation with thermal white noise and no applied field. A constant current I exerts a damping-like torque of constant efficiency, polarised along the normal. Positive current drives the moment from the upper pole u = 1 towards the lower pole u = −1.

The stationary probability per unit solid angle is proportional to exp(−U), with the effective potential U(u) = −Dl·(u² − 2·j·u), taken as given here. Dl is the thermal stability factor KV/(k_B·T). The reduced current is j = I/I_c0, where I_c0 is the current at which the upper pole loses stability without noise. For 0 < j < 1, U has its maximum at u = j and minima at both poles.
-/

open Real

namespace BarriersOfTheEffectivePotentialOf

/-- For positive Dl and j, the effective potential at u = j exceeds its value at the upper pole by U(j) − U(1) = Dl·(1 − j)². For j < 1 this difference is the barrier out of the upper well. -/
theorem potential_difference_from_upper_pole (Dl j : ℝ) (hDl : 0 < Dl) (hj : 0 < j) :
    (-Dl) * (j ^ 2 - 2 * j * j) - (-Dl) * (1 ^ 2 - 2 * j * 1) = Dl * (1 - j) ^ 2 := by
  ring

/-- For positive Dl and j, the effective potential at u = j exceeds its value at the lower pole by U(j) − U(−1) = Dl·(1 + j)². For j < 1 this difference is the barrier out of the lower well. -/
theorem potential_difference_from_lower_pole (Dl j : ℝ) (hDl : 0 < Dl) (hj : 0 < j) :
    (-Dl) * (j ^ 2 - 2 * j * j) - (-Dl) * ((-1) ^ 2 - 2 * j * (-1)) = Dl * (1 + j) ^ 2 := by
  ring

end BarriersOfTheEffectivePotentialOf
